import Mathlib

/-!
# Charge and vertical acceleration of a dust particle in a plasma sheath

A solid, negatively charged dust sphere floats in the plasma sheath above a horizontal electrode. Its radius a is small compared with the screening length, so its own potential is taken as unscreened: −U·a/r at distance r from its centre, with −U at the surface. The net charge density in the sheath is uniform, and the time-averaged field points down with magnitude E0·(1 − z/s). Only the electric force and the weight act on the sphere, which lies wholly inside the sheath.

Here z is the height of the sphere's centre above the electrode, s the sheath thickness, E0 the field magnitude at the electrode, rho the density of the sphere, gg the gravitational acceleration and ep the vacuum permittivity.
-/

open Real

namespace ChargeAndVerticalAccelerationOfA

/-- For the potential −U·a/r, the surface area of the sphere times ep times the radial field at its surface equals −4π·ep·a·U. By Gauss's law this is the charge of the particle. -/
theorem surface_flux_gives_particle_charge (a U ep : ℝ) (ha : 0 < a) (hU : 0 < U) (hep : 0 < ep) :
    4 * π * a ^ 2 * ep * (-deriv (fun r ↦ (-U) * a / r) a) = (-4) * π * ep * a * U := by
  have hder : HasDerivAt (fun r ↦ (-U) * a / r) _ a :=
    (hasDerivAt_const _ ((-U) * a)).fun_div (hasDerivAt_id' _) (by positivity)
  rw [hder.deriv]
  field_simp
  ring

/-- The derivative of the particle's upward acceleration with respect to the height z is −(gg/s)·a_m²/a², where a_m² = 3·ep·U·E0/(rho·gg) is the square of the radius at which the weight equals the electric force at field E0. -/
theorem height_derivative_of_upward_acceleration (a U ep E0 s rho gg z : ℝ) (ha : 0 < a) (hU : 0 < U) (hep : 0 < ep) (hE0 : 0 < E0)
    (hs : 0 < s) (hrho : 0 < rho) (hgg : 0 < gg) (hz : 0 < z) :
    deriv (fun z ↦ 4 * π * ep * a * U * E0 * (1 - z / s) / (4 * π * rho * a ^ 3 / 3) - gg) z = (-(gg / s)) * (3 * ep * U * E0 / (rho * gg)) / a ^ 2 := by
  have hder : HasDerivAt (fun z ↦ 4 * π * ep * a * U * E0 * (1 - z / s) / (4 * π * rho * a ^ 3 / 3) - gg) _ z :=
    (((((hasDerivAt_id' _).div_const s).const_sub 1).const_mul (4 * π * ep * a * U * E0)).div_const (4 * π * rho * a ^ 3 / 3)).sub_const gg
  rw [hder.deriv]
  field_simp

end ChargeAndVerticalAccelerationOfA
